import Mathlib

/-!
# Canting of two cubic ferromagnetic layers with biquadratic coupling

Two identical cubic (001) ferromagnetic layers of thickness t, with parallel crystal axes and anisotropy constant K > 0, are uniformly magnetised in the plane at relative angle θ, without applied field or thermal fluctuations. Their coupling energy per area is J₁cosθ + J₂cos²θ.

The symbols are a = |J₁|, b = J₂ and k = Kt/2, all positive, and x = |cosθ|.

In the ground state cosθ has the sign of −J₁, and the bisector of the magnetisations lies along a hard axis (branch A) or an easy axis (branch B). The energies per area are E_A = −ax + (b+k)x² and E_B = −ax + (b−k)x² + k. Their stationary points are canted minima for a < 2(b+k) and a < 2(b−k), respectively. For k ≥ b/3, the ground state is canted when a is below the strong-anisotropy threshold 2b/(1+√(k/(b+k))).
-/

open Real

namespace CantingOfTwoCubicFerromagneticLayers

/-- For J₁ = a > 0 and cosθ = x > 0, the coupling energy ax + bx² equals b(x + a/(2b))² − a²/(4b). -/
theorem coupling_energy_completed_square (x a b : ℝ) (hx : 0 < x) (ha : 0 < a) (hb : 0 < b) :
    a * x + b * x ^ 2 = b * (x + a / (2 * b)) ^ 2 - a ^ 2 / (4 * b) := by
  field_simp
  ring

/-- For b ≠ k, the stationary value −a²/(4(b+k)) of E_A minus the stationary value k − a²/(4(b−k)) of E_B equals k(a²/(2(b²−k²)) − 1). -/
theorem difference_of_stationary_branch_energies (k a b : ℝ) (hk : 0 < k) (ha : 0 < a) (hb : 0 < b) (hne : 4 * (b - k) ≠ 0)
    (hne1 : 2 * (b ^ 2 - k ^ 2) ≠ 0) :
    (-a ^ 2) / (4 * (b + k)) - (k - a ^ 2 / (4 * (b - k))) = k * (a ^ 2 / (2 * (b ^ 2 - k ^ 2)) - 1) := by
  grind

/-- At k = b/3, the strong-anisotropy canting threshold 2b/(1+√(k/(b+k))) equals 4b/3. -/
theorem strong_anisotropy_threshold_at_one_third (b : ℝ) (hb : 0 < b) :
    2 * b / (1 + √(b / 3 / (b + b / 3))) = 4 * b / 3 := by
  field_simp
  ring

end CantingOfTwoCubicFerromagneticLayers
